import Mathlib

/-!
# Mean damage depth for power-law nuclear stopping: algebra of the corrections

An ion of energy E₀ slows in a random target by elastic collisions. At energy E, energy transfers T have cross section dσ ∝ E^(−m) T^(−1−m) dT, with exponent 0 < m < 1. Write t = T/E, r = (target atom mass)/(ion mass) and γ = 4r/(1+r)². The laboratory angles of ion and recoil obey cos φ₁ = (1−(1+r)t/2)/√(1−t) and cos φ₂ = √(t/γ). Recoils are taken to deposit their energy where created.

For straight, continuous slowing without electronic loss, the mean damage depth is x̄ = L/(1+2m), where L is E₀ divided by the initial nuclear stopping power. One extension adds electronic stopping ∝ √E, initially η times the nuclear stopping. Another instead includes discrete collisions and deflection, giving mean depth L/K. For small γ, K ≈ 1+2m+r/2−s(s+r)(1−m)γ/(2(2−m)), with s = 1/2+2m.
-/

open Real

namespace MeanDamageDepthForPowerLaw

/-- The coefficient of −η in the relative change of the damage profile's first moment, minus the coefficient 1/(2m+1/2) of −η in the relative change of the total damage energy, equals 4(1+m+4m²)/((1+4m)(1+8m)). This difference is the coefficient of −η in the relative change of the mean damage depth. -/
theorem electronic_loss_mean_depth_coefficient (m : ℝ) (hm : 0 < m) :
    (1 + 2 * m) * (2 * m + 3 / 2) / ((2 * m + 1 / 2) * (4 * m + 1 / 2)) - 1 / (2 * m + 1 / 2) = 4 * (1 + m + 4 * m ^ 2) / ((1 + 4 * m) * (1 + 8 * m)) := by
  field_simp
  ring

/-- The expressions for (1−t) sin²φ₁ and r t sin²φ₂ are equal. They are the squared transverse momenta of the scattered ion and the recoil, in units of the squared incoming momentum. -/
theorem ion_and_recoil_transverse_momenta_squared_agree (t r : ℝ) (ht : 0 < t) (hr : 0 < r) :
    1 - t - (1 - (1 + r) * t / 2) ^ 2 = r * t * (1 - t * (1 + r) ^ 2 / (4 * r)) := by
  field_simp
  ring

/-- For a heavy ion (small r, γ ≈ 4r), the expression for the coefficient of r in the relative mean depth (1+2m)/K equals 4m(1−m)/(2−m), the term from discrete losses, plus −1/(2(1+2m)(2−m)), the term from deflection. -/
theorem heavy_ion_depth_coefficient_splits_into_discreteness_and_deflection (m : ℝ) (hm : 0 < m) (hne : 2 - m ≠ 0) (hne1 : 2 * (1 + 2 * m) * (2 - m) ≠ 0) :
    (2 * (1 / 2 + 2 * m) ^ 2 * (1 - m) / (2 - m) - 1 / 2) / (1 + 2 * m) = 4 * m * (1 - m) / (2 - m) - 1 / (2 * (1 + 2 * m) * (2 - m)) := by
  field_simp
  ring

/-- For a light ion (large r, γ ≈ 4/r), the term of K independent of r, 1+2m−2s(1−m)/(2−m), simplifies to (1+2m²)/(2−m). -/
theorem light_ion_depth_denominator_constant_term (m : ℝ) (hm : 0 < m) (hne : 2 - m ≠ 0) :
    1 + 2 * m - 2 * (1 / 2 + 2 * m) * (1 - m) / (2 - m) = (1 + 2 * m ^ 2) / (2 - m) := by
  field_simp
  ring

end MeanDamageDepthForPowerLaw
